import Mathlib

/-!
# Relative sensitivity of the best pinning voltage and transferable charge to the pixel capacitances

A pinned photodiode transfers its electrons to a floating diffusion that has been reset beforehand. In the theorems, a is the diode capacitance, b the diffusion capacitance and u the reset voltage of the diffusion; all three are positive. The capacitances are independent of voltage, the transfer channel forms no barrier and retains no charge, the transfer lasts until the charge is at rest, and thermal energy is neglected. For a pinning voltage V between 0 and u, the largest charge that can be stored and completely transferred is min[a·V, b·(u − V)]. It peaks at the best pinning voltage V* = b·u/(a + b), where it equals Q* = a·b·u/(a + b). The theorems take these two expressions as given and compute their relative responses x·∂(ln f)/∂x, where f is V* or Q*, x is a or b, the other parameters stay fixed, and log denotes ln.
-/

open Real

namespace RelativeSensitivityOfTheBestPinning

/-- The relative response of the best pinning voltage V* = b·u/(a + b) to the diffusion capacitance b is b·∂(ln V*)/∂b = a/(a + b). -/
theorem best_pinning_voltage_relative_response_to_diffusion_capacitance (a b u : ℝ) (ha : 0 < a) (hb : 0 < b) (hu : 0 < u) :
    b * deriv (fun b ↦ log (b * u / (a + b))) b = a / (a + b) := by
  have hder : HasDerivAt (fun b ↦ log (b * u / (a + b))) _ b :=
    (((hasDerivAt_id' _).mul_const u).fun_div ((hasDerivAt_id' _).const_add a) (by positivity)).log (by positivity)
  rw [hder.deriv]
  field_simp
  ring

/-- The relative response of the largest completely transferred charge Q* = a·b·u/(a + b) to the diffusion capacitance b is b·∂(ln Q*)/∂b = a/(a + b). -/
theorem max_transferred_charge_relative_response_to_diffusion_capacitance (a b u : ℝ) (ha : 0 < a) (hb : 0 < b) (hu : 0 < u) :
    b * deriv (fun b ↦ log (a * b * u / (a + b))) b = a / (a + b) := by
  have hder : HasDerivAt (fun b ↦ log (a * b * u / (a + b))) _ b :=
    ((((hasDerivAt_id' _).const_mul a).mul_const u).fun_div ((hasDerivAt_id' _).const_add a) (by positivity)).log (by positivity)
  rw [hder.deriv]
  field_simp
  ring

/-- The relative response of the best pinning voltage V* = b·u/(a + b) to the diode capacitance a is a·∂(ln V*)/∂a = −a/(a + b). -/
theorem best_pinning_voltage_relative_response_to_diode_capacitance (a b u : ℝ) (ha : 0 < a) (hb : 0 < b) (hu : 0 < u) :
    a * deriv (fun a ↦ log (b * u / (a + b))) a = (-a) / (a + b) := by
  have hder : HasDerivAt (fun a ↦ log (b * u / (a + b))) _ a :=
    ((hasDerivAt_const _ (b * u)).fun_div ((hasDerivAt_id' _).add_const b) (by positivity)).log (by positivity)
  rw [hder.deriv]
  field_simp
  ring

/-- The relative response of the largest completely transferred charge Q* = a·b·u/(a + b) to the diode capacitance a is a·∂(ln Q*)/∂a = b/(a + b). -/
theorem max_transferred_charge_relative_response_to_diode_capacitance (a b u : ℝ) (ha : 0 < a) (hb : 0 < b) (hu : 0 < u) :
    a * deriv (fun a ↦ log (a * b * u / (a + b))) a = b / (a + b) := by
  have hder : HasDerivAt (fun a ↦ log (a * b * u / (a + b))) _ a :=
    ((((hasDerivAt_id' _).mul_const b).mul_const u).fun_div ((hasDerivAt_id' _).add_const b) (by positivity)).log (by positivity)
  rw [hder.deriv]
  field_simp
  ring

end RelativeSensitivityOfTheBestPinning
